import Mathlib

/-!
# Alternating NAND and NOR gates in CMOS logic

An AND tree is built from alternating levels of two-input NAND and NOR gates in static CMOS. For inputs x and y, NAND is written as the polynomial 1 − x·y and NOR as (1 − x)·(1 − y). The symbols p, r, s and t are the four inputs of two NAND gates that feed one NOR gate, taken here as positive real numbers.

Conducting transistors are linear resistors, gate capacitance is proportional to width, and each gate has equal worst-case pull-up and pull-down resistance. The symbol m is the resistance of a pMOS transistor divided by that of an nMOS transistor of the same width. The logical effort of a gate is the capacitance of one input divided by the input capacitance of an inverter with the same output resistance. It is (2 + m)/(1 + m) for the NAND and (1 + 2m)/(1 + m) for the NOR.
-/

open Real

namespace AlternatingNandAndNorGatesIn

/-- For positive real inputs, the NOR polynomial applied to the NAND polynomials of p, r and of s, t equals the product of all four inputs. -/
theorem nor_of_two_nands_eq_product (p r s t : ℝ) (hp : 0 < p) (hr : 0 < r) (hs : 0 < s) (ht : 0 < t) :
    (1 - (1 - p * r)) * (1 - (1 - s * t)) = p * r * s * t := by
  ring

/-- The product of the logical efforts of a two-input NAND and a two-input NOR equals 2 plus m/(1 + m)², for every positive resistance ratio m. -/
theorem nand_nor_effort_product_eq_two_add (m : ℝ) (hm : 0 < m) :
    (2 + m) * (1 + 2 * m) / (1 + m) ^ 2 = 2 + m / (1 + m) ^ 2 := by
  field_simp
  ring

end AlternatingNandAndNorGatesIn
